import Mathlib

/-!
# Etch selectivity under ion energy broadening at fixed mean energy

Ions of mean energy Ē etch two materials with yields Aᵢ(√E − √Eᵢ) and thresholds E₁ < E₂. Impacts add independently, and all energies lie in a window [a, b] with a ≥ E₂. Broadening at fixed Ē multiplies each mean yield by 1 − Δ/dᵢ, where Δ = √Ē − ⟨√E⟩ is the shortfall of the mean square root and dᵢ = √Ē − √Eᵢ is the threshold margin. The selectivity S is the mean yield of material 1 divided by that of material 2; S₀ is its value when every ion has energy Ē.

In the selectivity theorem, u = Δ, em = d₁ and q = d₂. In the other two, x = √a, y = √b and t = √Ē, and u is the fraction of ions at b in a two-level distribution with the rest at a.
-/

open Real

namespace EtchSelectivityUnderIonEnergyBroadening

/-- The relative change in selectivity, S/S₀ − 1 = (1 − Δ/d₁)/(1 − Δ/d₂) − 1, equals Δ(d₁ − d₂)/(d₁(d₂ − Δ)) for positive Δ, d₁ and d₂ with Δ ≠ d₂. -/
theorem relative_selectivity_gain_eq (u q em : ℝ) (hu : 0 < u) (hq : 0 < q) (hem : 0 < em) (hne : 1 - u / q ≠ 0)
    (hne1 : em * (q - u) ≠ 0) :
    (1 - u / em) / (1 - u / q) - 1 = u * (em - q) / (em * (q - u)) := by
  grind

/-- With a fraction u of the ions at energy b and the rest at a, the mean square root of the energy equals (Ē + √a√b)/(√a + √b), where Ē = (1 − u)a + ub. -/
theorem two_level_mean_sqrt_energy_eq (x y u : ℝ) (hx : 0 < x) (hy : 0 < y) (hu : 0 < u) :
    (1 - u) * x + u * y = ((1 - u) * x ^ 2 + u * y ^ 2 + x * y) / (x + y) := by
  field_simp
  ring

/-- The shortfall of the two-level distribution, √Ē − (Ē + √a√b)/(√a + √b), factors as (√Ē − √a)(√b − √Ē)/(√a + √b). -/
theorem two_level_shortfall_factorization (x y t : ℝ) (hx : 0 < x) (hy : 0 < y) (ht : 0 < t) :
    t - (t ^ 2 + x * y) / (x + y) = (t - x) * (y - t) / (x + y) := by
  field_simp
  ring

end EtchSelectivityUnderIonEnergyBroadening
